import Mathlib

/-!
# Plasmon line shape and frequency moments of the electron-gas structure factor

Consider the uniform three-dimensional electron gas at zero temperature, in Hartree atomic units, with density nn and plasma frequency wp. S is the dynamic structure factor per electron at small wave number q. The longitudinal exchange-correlation kernel f_L is assumed smooth near wp, and g = −Im f_L(wp) > 0.

Near the plasmon, the premise is S ≈ nn·q⁴·g / (π(D² + (nn·q²·g)²)). Here D, the real part of nn·q²/χ for the density response χ, is linearised as 2·wp·d, where d is the frequency minus the plasmon frequency at wave number q.

At imaginary frequency iu, with u > 0, the Kubo formula gives χ(q, iu) = −2·nn ∫₀^∞ w·S(q, w)/(u² + w²) dw, where w is the real excitation frequency. The theorems are algebraic steps applied to these two expressions.
-/

open Real

namespace PlasmonLineShapeAndFrequencyMoments

/-- With D replaced by 2·wp·d, the expression for the structure factor equals the weight q²/(2·wp) times the Lorentzian (1/π)·(Γ/2)/(d² + Γ²/4), whose full width at half maximum is Γ = nn·q²·g/wp. -/
theorem linearised_structure_factor_is_lorentzian (q wp nn g d : ℝ) (hq : 0 < q) (hwp : 0 < wp) (hnn : 0 < nn) (hg : 0 < g)
    (hne : π * ((2 * wp * d) ^ 2 + (nn * q ^ 2 * g) ^ 2) ≠ 0)
    (hne1 : d ^ 2 + (nn * q ^ 2 * g / wp) ^ 2 / 4 ≠ 0) :
    nn * q ^ 4 * g / (π * ((2 * wp * d) ^ 2 + (nn * q ^ 2 * g) ^ 2)) = q ^ 2 / (2 * wp * π) * (nn * q ^ 2 * g / wp / 2) / (d ^ 2 + (nn * q ^ 2 * g / wp) ^ 2 / 4) := by
  field_simp
  ring

/-- For positive w and u, the factor w/(u² + w²) that multiplies S in the Kubo integral equals the first-moment term w/u², minus the third-moment term w³/u⁴, plus the remainder w⁵/(u⁴(u² + w²)). -/
theorem kubo_factor_splits_into_moment_terms_and_remainder (w u : ℝ) (hw : 0 < w) (hu : 0 < u) :
    w / (u ^ 2 + w ^ 2) = w / u ^ 2 - w ^ 3 / u ^ 4 + w ^ 5 / (u ^ 4 * (u ^ 2 + w ^ 2)) := by
  field_simp
  ring

end PlasmonLineShapeAndFrequencyMoments
